import Mathlib

/-!
# Sensitivity of an approximate F-test p-value to the F ratio and the effective degrees of freedom

In an etch experiment, three fixed recipes are crossed with random tools and random lots. The recipe effect is tested with the ratio x of the recipe mean square, which has 2 degrees of freedom, to a linear combination of interaction mean squares. Satterthwaite's approximation treats this combination as a scaled chi-square variable with y effective degrees of freedom, where y need not be an integer. The approximate p-value is then the upper tail at x of the F distribution with 2 and y degrees of freedom, p = (1 + 2x/y)^(−y/2), which is taken as given.

The theorems differentiate ln p = −(y/2)·ln(1 + 2x/y), treating x and y as independent positive real variables; log denotes the natural logarithm. The comments use the abbreviation G = xy/(y + 2x).
-/

open Real

namespace SensitivityOfAnApproximateFTest

/-- At fixed effective degrees of freedom y, the sensitivity of the p-value to the F ratio x is x·∂(ln p)/∂x = −xy/(y + 2x) = −G. -/
theorem log_p_value_sensitivity_to_f_ratio (x y : ℝ) (hx : 0 < x) (hy : 0 < y) :
    x * deriv (fun x ↦ (-y) / 2 * log (1 + 2 * x / y)) x = (-x) * y / (y + 2 * x) := by
  have hder : HasDerivAt (fun x ↦ (-y) / 2 * log (1 + 2 * x / y)) _ x :=
    (((((hasDerivAt_id' _).const_mul 2).div_const y).const_add 1).log (by positivity)).const_mul ((-y) / 2)
  rw [hder.deriv]
  field_simp

/-- At fixed F ratio x, the sensitivity of the p-value to the effective degrees of freedom y is y·∂(ln p)/∂y = xy/(y + 2x) − (y/2)·ln(1 + 2x/y) = G + ln p. -/
theorem log_p_value_sensitivity_to_effective_degrees_of_freedom (x y : ℝ) (hx : 0 < x) (hy : 0 < y) :
    y * deriv (fun y ↦ (-y) / 2 * log (1 + 2 * x / y)) y = x * y / (y + 2 * x) - y / 2 * log (1 + 2 * x / y) := by
  have hder : HasDerivAt (fun y ↦ (-y) / 2 * log (1 + 2 * x / y)) _ y :=
    ((hasDerivAt_id' _).fun_neg.div_const 2).fun_mul ((((hasDerivAt_const _ (2 * x)).fun_div (hasDerivAt_id' _) (by positivity)).const_add 1).log (by positivity))
  rw [hder.deriv]
  field_simp
  ring

end SensitivityOfAnApproximateFTest
